import Mathlib

/-!
# Mean length of a wire between sibling blocks in two and three dimensions

Logic gates occupy a square (d = 2) or cubic (d = 3) grid with equal pitch along every axis. Placement is hierarchical: each block splits into 2^d equal sub-blocks. A wire joins a uniformly chosen pair of distinct sub-blocks, with its ends uniform and independent within them. Lengths are Manhattan distances in units of the pitch.

In both theorems x > 0 is the number of gates along a side of a sub-block, so the parent block has side 2x. Two facts are taken as premises: independent uniform points in a block of side x have mean separation (x − 1/x)/3 along each axis, and two such points in the parent block share a sub-block with probability 1/2^d. Removing these same-sub-block pairs from the parent's mean distance and dividing by 1 − 1/2^d gives the mean wire length. The theorems simplify this expression algebraically.
-/

open Real

namespace MeanLengthOfAWireBetween

/-- In the plane, the expression for the mean length of a wire between two distinct sub-blocks of side x, out of the four in a block, equals 14x/9 − 2/(9x) pitches. -/
theorem sibling_wire_mean_length_in_plane (x : ℝ) (hx : 0 < x) :
    (2 * (2 * x - 1 / (2 * x)) / 3 - 1 / 4 * 2 * (x - 1 / x) / 3) / (1 - 1 / 4) = 14 * x / 9 - 2 / (9 * x) := by
  ring

/-- In the cube, the expression for the mean length of a wire between two distinct sub-blocks of side x, out of the eight in a block, equals 15x/7 − 3/(7x) pitches. -/
theorem sibling_wire_mean_length_in_cube (x : ℝ) (hx : 0 < x) :
    (3 * (2 * x - 1 / (2 * x)) / 3 - 1 / 8 * 3 * (x - 1 / x) / 3) / (1 - 1 / 8) = 15 * x / 7 - 3 / (7 * x) := by
  ring

end MeanLengthOfAWireBetween
